import Mathlib

/-!
# Chlorine breakthrough in a carbon bed with a finite uptake rate

Gas carrying Cl₂ at constant inlet concentration cc enters a fresh, uniform bed of alkali-impregnated carbon at constant superficial velocity uu. The premises are plug flow without axial dispersion, no gas hold-up, and irreversible uptake at the rate kk·c·(qq − q). Here c is the Cl₂ concentration per gas volume, q the loading and qq the capacity (both in moles of Cl₂ per bed volume), and kk the rate constant.

At depth z and time t the profiles considered are
c = cc/D, q = qq·(1 − exp(−kk·cc·t))/D,
with D = 1 + (exp(kk·qq·z/uu) − 1)·exp(−kk·cc·t).
Their values are called cf and qf.

The scaled depth is a = kk·qq·z/uu and the scaled time is b = kk·cc·t. The scaled concentration is X = c/cc and the fractional loading is th = q/qq. Parameters, depths and times are positive (a = 0 at the inlet), and denominators are assumed nonzero.
-/

open Real

namespace ChlorineBreakthroughInACarbonBed

/-- The profiles satisfy the uptake law ∂q/∂t = kk·cf·(qq − qf): the loading grows in proportion to the gas concentration and to the capacity still free. -/
theorem profiles_satisfy_uptake_rate_law (z t uu kk qq cc cf qf : ℝ) (hz : 0 < z) (ht : 0 < t) (huu : 0 < uu) (hkk : 0 < kk)
    (hqq : 0 < qq) (hcc : 0 < cc)
    (hne : 1 + (exp (kk * qq * z / uu) - 1) * exp ((-kk) * cc * t) ≠ 0)
    (ecf : cf = cc / (1 + (exp (kk * qq * z / uu) - 1) * exp ((-kk) * cc * t)))
    (eqf : qf = qq * (1 - exp ((-kk) * cc * t)) / (1 + (exp (kk * qq * z / uu) - 1) * exp ((-kk) * cc * t))) :
    deriv (fun t ↦ qq * (1 - exp ((-kk) * cc * t)) / (1 + (exp (kk * qq * z / uu) - 1) * exp ((-kk) * cc * t))) t = kk * cf * (qq - qf) := by
  subst eqf ecf
  have hder : HasDerivAt (fun t ↦ qq * (1 - exp ((-kk) * cc * t)) / (1 + (exp (kk * qq * z / uu) - 1) * exp ((-kk) * cc * t))) _ t :=
    ((((hasDerivAt_id' _).const_mul ((-kk) * cc)).exp.const_sub 1).const_mul qq).fun_div ((((hasDerivAt_id' _).const_mul ((-kk) * cc)).exp.const_mul (exp (kk * qq * z / uu) - 1)).const_add 1) hne
  rw [hder.deriv]
  grind

/-- The concentration and loading profiles satisfy the plug-flow chlorine balance uu·∂c/∂z = −∂q/∂t. -/
theorem profiles_satisfy_plug_flow_balance (z t uu kk qq cc : ℝ) (hz : 0 < z) (ht : 0 < t) (huu : 0 < uu) (hkk : 0 < kk)
    (hqq : 0 < qq) (hcc : 0 < cc)
    (hne : 1 + (exp (kk * qq * z / uu) - 1) * exp ((-kk) * cc * t) ≠ 0) :
    uu * deriv (fun z ↦ cc / (1 + (exp (kk * qq * z / uu) - 1) * exp ((-kk) * cc * t))) z = -deriv (fun t ↦ qq * (1 - exp ((-kk) * cc * t)) / (1 + (exp (kk * qq * z / uu) - 1) * exp ((-kk) * cc * t))) t := by
  have hder1 : HasDerivAt (fun z ↦ cc / (1 + (exp (kk * qq * z / uu) - 1) * exp ((-kk) * cc * t))) _ z :=
    (hasDerivAt_const _ cc).fun_div ((((((hasDerivAt_id' _).const_mul (kk * qq)).div_const uu).exp.sub_const 1).mul_const (exp ((-kk) * cc * t))).const_add 1) hne
  have hder2 : HasDerivAt (fun t ↦ qq * (1 - exp ((-kk) * cc * t)) / (1 + (exp (kk * qq * z / uu) - 1) * exp ((-kk) * cc * t))) _ t :=
    ((((hasDerivAt_id' _).const_mul ((-kk) * cc)).exp.const_sub 1).const_mul qq).fun_div ((((hasDerivAt_id' _).const_mul ((-kk) * cc)).exp.const_mul (exp (kk * qq * z / uu) - 1)).const_add 1) hne
  rw [hder1.deriv, hder2.deriv]
  field_simp
  ring

/-- The scaled profiles X = exp(b)/(exp(b) + exp(a) − 1) and th = (exp(b) − 1)/(exp(b) + exp(a) − 1) satisfy ∂X/∂a = −X·(1 − th). -/
theorem scaled_concentration_satisfies_depth_equation (a b X th : ℝ) (ha : 0 < a) (hb : 0 < b) (hne : exp b + exp a - 1 ≠ 0)
    (eX : X = exp b / (exp b + exp a - 1)) (eth : th = (exp b - 1) / (exp b + exp a - 1)) :
    deriv (fun a ↦ exp b / (exp b + exp a - 1)) a = (-X) * (1 - th) := by
  subst eth eX
  have hder : HasDerivAt (fun a ↦ exp b / (exp b + exp a - 1)) _ a :=
    (hasDerivAt_const _ (exp b)).fun_div (((hasDerivAt_id' _).exp.const_add (exp b)).sub_const 1) hne
  rw [hder.deriv]
  field_simp
  ring

/-- The same scaled profiles satisfy the scaled uptake law ∂th/∂b = X·(1 − th). -/
theorem scaled_loading_satisfies_uptake_rate_law (a b X th : ℝ) (ha : 0 < a) (hb : 0 < b) (hne : exp b + exp a - 1 ≠ 0)
    (eX : X = exp b / (exp b + exp a - 1)) (eth : th = (exp b - 1) / (exp b + exp a - 1)) :
    deriv (fun b ↦ (exp b - 1) / (exp b + exp a - 1)) b = X * (1 - th) := by
  subst eth eX
  have hder : HasDerivAt (fun b ↦ (exp b - 1) / (exp b + exp a - 1)) _ b :=
    ((hasDerivAt_id' _).exp.sub_const 1).fun_div (((hasDerivAt_id' _).exp.add_const (exp a)).sub_const 1) hne
  rw [hder.deriv]
  field_simp

/-- At the inlet, a = 0, the scaled concentration profile equals 1 at every positive scaled time b. -/
theorem scaled_concentration_is_one_at_inlet (b : ℝ) (hb : 0 < b) (hne : exp b + exp 0 - 1 ≠ 0) :
    exp b / (exp b + exp 0 - 1) = 1 := by
  norm_num

/-- At each fixed scaled depth a, the scaled concentration X = exp(b)/(exp(b) + exp(a) − 1) obeys the logistic equation ∂X/∂b = X·(1 − X). -/
theorem scaled_concentration_is_logistic_in_time (a b X : ℝ) (ha : 0 < a) (hb : 0 < b) (hne : exp b + exp a - 1 ≠ 0)
    (eX : X = exp b / (exp b + exp a - 1)) :
    deriv (fun b ↦ exp b / (exp b + exp a - 1)) b = X * (1 - X) := by
  subst eX
  have hder : HasDerivAt (fun b ↦ exp b / (exp b + exp a - 1)) _ b :=
    (hasDerivAt_id' _).exp.fun_div (((hasDerivAt_id' _).exp.add_const (exp a)).sub_const 1) hne
  rw [hder.deriv]
  field_simp

end ChlorineBreakthroughInACarbonBed
